import Mathlib

/-!
# Energy of a circular hole in a thin copper seed on a cobalt liner

A copper film of thickness d and isotropic surface energy g lies on a flat, rigid, inert cobalt liner, with interface energy gi and contact angle q. By Young's equation the liner's surface energy is gi + g cos q. The film is unstrained and unbounded and has a circular through-hole of prescribed shape; the displaced copper leaves its thickness unchanged. Energies are counted from the intact film.

The hole's wall is either a vertical cylinder of radius r or a cone of foot radius r and fixed slope φ to the liner. The symbol sv stands for 1 − cos q, tv for tan(φ/2), and y for the cylinder's radius divided by the critical radius d/sv. The conical hole's energy is taken as πg(2·r·d·tv + d²(1 − tv²)/2 − sv·r²). All variables are positive.
-/

open Real

namespace EnergyOfACircularHoleIn

/-- The energy of the cylindrical wall, plus that of replacing copper surface and interface by bare liner over the area πr², equals πg(2·r·d − (1 − cos q)·r²) when the liner's surface energy obeys Young's equation. -/
theorem cylindrical_hole_energy (r d g gi q : ℝ) (hr : 0 < r) (hd : 0 < d) (hg : 0 < g) (hgi : 0 < gi) (hq : 0 < q) :
    2 * π * r * d * g + π * r ^ 2 * (gi + g * cos q - gi - g) = π * g * (2 * r * d - (1 - cos q) * r ^ 2) := by
  ring

/-- The derivative of the cylindrical hole's energy with respect to its radius r is 2πg(d − sv·r). -/
theorem cylindrical_hole_energy_deriv_radius (r d g sv : ℝ) (hr : 0 < r) (hd : 0 < d) (hg : 0 < g) (hsv : 0 < sv) :
    deriv (fun r ↦ π * g * (2 * r * d - sv * r ^ 2)) r = 2 * π * g * (d - sv * r) := by
  have hder : HasDerivAt (fun r ↦ π * g * (2 * r * d - sv * r ^ 2)) _ r :=
    ((((hasDerivAt_id' _).const_mul 2).mul_const d).fun_sub (((hasDerivAt_id' _).fun_pow 2).const_mul sv)).const_mul (π * g)
  rw [hder.deriv]
  ring

/-- At the radius y·d/sv, the cylindrical hole's energy equals πg·d²/sv times 2y − y². -/
theorem cylindrical_hole_energy_in_reduced_radius (d g sv y : ℝ) (hd : 0 < d) (hg : 0 < g) (hsv : 0 < sv) (hy : 0 < y) :
    π * g * (2 * (y * d / sv) * d - sv * (y * d / sv) ^ 2) = π * g * d ^ 2 / sv * (2 * y - y ^ 2) := by
  field_simp

/-- At fixed wall slope, the derivative of the conical hole's energy with respect to its foot radius r is 2πg·sv·(d·tv/sv − r). -/
theorem conical_hole_energy_deriv_foot_radius (r d g sv tv : ℝ) (hr : 0 < r) (hd : 0 < d) (hg : 0 < g) (hsv : 0 < sv) (htv : 0 < tv) :
    deriv (fun r ↦ π * g * (2 * r * d * tv + d ^ 2 * (1 - tv ^ 2) / 2 - sv * r ^ 2)) r = 2 * π * g * sv * (d * tv / sv - r) := by
  have hder : HasDerivAt (fun r ↦ π * g * (2 * r * d * tv + d ^ 2 * (1 - tv ^ 2) / 2 - sv * r ^ 2)) _ r :=
    ((((((hasDerivAt_id' _).const_mul 2).mul_const d).mul_const tv).add_const (d ^ 2 * (1 - tv ^ 2) / 2)).fun_sub (((hasDerivAt_id' _).fun_pow 2).const_mul sv)).const_mul (π * g)
  rw [hder.deriv]
  field_simp
  ring

/-- At the critical foot radius d·tv/sv, the conical hole's energy equals πg·d²·(1/2 + tv²·(1/sv − 1/2)). -/
theorem conical_hole_energy_at_critical_radius (d g sv tv : ℝ) (hd : 0 < d) (hg : 0 < g) (hsv : 0 < sv) (htv : 0 < tv) :
    π * g * (2 * (d * tv / sv) * d * tv + d ^ 2 * (1 - tv ^ 2) / 2 - sv * (d * tv / sv) ^ 2) = π * g * d ^ 2 * (1 / 2 + tv ^ 2 * (1 / sv - 1 / 2)) := by
  field_simp
  ring

end EnergyOfACircularHoleIn
